import Mathlib

/-!
# Domain walls in a (3×1) surface pattern: wave number and free energy

A (3×1) pattern on a model Si(113) surface has the period 3·a1 along x, where a1 is the row spacing of the unreconstructed surface. Domain walls run on average along y, and each widens one gap in the pattern by a1. A length 3·a1·m1 + a1·w1 along x holds m1 pattern periods and w1 walls. The mean wave number is 2π times the number of periods per unit length.

The walls wander thermally, may not touch or cross, and exert no other force on each other. kT is the thermal energy (Boltzmann constant times temperature), St the stiffness of a wall, and −g the free energy of an isolated wall per unit length, with g > 0. At wall density ρ, the free energy per area relative to the surface without walls is −g·ρ + π²·kT²·ρ³/(6·St). Its derivative with respect to ρ vanishes at ρ = √(2·St·g)/(π·kT).
-/

open Real

namespace DomainWallsInASurfacePattern

/-- The mean wave number of the pattern lies below the commensurate value 2π/(3·a1) by 2π/3 times the number of walls per unit length. -/
theorem mean_wave_number_eq_commensurate_sub_wall_term (a1 m1 w1 : ℝ) (ha1 : 0 < a1) (hm1 : 0 < m1) (hw1 : 0 < w1) :
    2 * π * m1 / (3 * a1 * m1 + a1 * w1) = 2 * π / (3 * a1) - 2 * π / 3 * w1 / (3 * a1 * m1 + a1 * w1) := by
  field_simp
  ring

/-- At the wall density √(2·St·g)/(π·kT), the free energy per area is −2·g/3 times that density. -/
theorem free_energy_per_area_at_equilibrium_density (kT St g : ℝ) (hkT : 0 < kT) (hSt : 0 < St) (hg : 0 < g) :
    (-g) * (√(2 * St * g) / (π * kT)) + π ^ 2 * kT ^ 2 * (√(2 * St * g) / (π * kT)) ^ 3 / (6 * St) = (-2) * g * √(2 * St * g) / (3 * π * kT) := by
  field_simp
  rw [Real.sq_sqrt (by positivity)]
  ring

end DomainWallsInASurfacePattern
